import Mathlib

/-!
# Solid and pore chords along an ion track in porous germanium

Bi ions cross a porous germanium layer on straight tracks along the surface normal and lose no energy in the pores. Along a track, solid and pore segments (chords) alternate; their lengths are independent and exponentially distributed, with mean a in the solid and mean b in the pores. The porosity is Ps = b/(a + b), and xis = ab/(a + b) is a relaxation length. At depth x below the top plane, pg is the probability that the track is in a pore; p0 is this probability at the top plane. An ion stops after crossing a length s of solid. The number of interior pores it meets (those after it first touches solid) is Poisson distributed with mean s/a, and a pore chord has mean square 2b². The theorems check calculus and algebra steps of this model, with a and b positive.
-/

open Real

namespace SolidAndPoreChordsAlongAn

/-- For positive p0 and at positive depth x, the pore probability pg = Ps + (p0 − Ps) exp(−x/xis) has derivative (1 − pg)/a − pg/b with respect to x: the rate of entering pores minus the rate of leaving them. -/
theorem pore_probability_solves_rate_equation (a b x p0 Ps xis pg : ℝ) (ha : 0 < a) (hb : 0 < b) (hx : 0 < x) (hp0 : 0 < p0)
    (ePs : Ps = b / (a + b)) (exis : xis = a * b / (a + b))
    (epg : pg = Ps + (p0 - Ps) * exp ((-x) / xis)) :
    deriv (fun x ↦ b / (a + b) + (p0 - b / (a + b)) * exp ((-x) / (a * b / (a + b)))) x = (1 - pg) / a - pg / b := by
  subst epg exis ePs
  have hder : HasDerivAt (fun x ↦ b / (a + b) + (p0 - b / (a + b)) * exp ((-x) / (a * b / (a + b)))) _ x :=
    (((hasDerivAt_id' _).fun_neg.div_const (a * b / (a + b))).exp.const_mul (p0 - b / (a + b))).const_add (b / (a + b))
  rw [hder.deriv]
  field_simp
  ring

/-- The relaxation length xis equals the solid fraction 1 − Ps times the mean pore chord b. -/
theorem relaxation_length_eq_solid_fraction_mul_pore_chord (a b Ps xis : ℝ) (ha : 0 < a) (hb : 0 < b) (ePs : Ps = b / (a + b))
    (exis : xis = a * b / (a + b)) :
    xis = (1 - Ps) * b := by
  subst exis ePs
  field_simp
  ring

/-- The factor 1 + b/a, by which interior pores lengthen the mean path, equals the reciprocal of the solid fraction, 1/(1 − Ps). -/
theorem one_add_chord_ratio_eq_inverse_solid_fraction (a b Ps : ℝ) (ha : 0 < a) (hb : 0 < b) (hne : 1 - Ps ≠ 0) (ePs : Ps = b / (a + b)) :
    1 + b / a = 1 / (1 - Ps) := by
  subst ePs
  grind

/-- The product of porosity and solid fraction, Ps(1 − Ps), equals 1/4 minus the square of Ps − 1/2. -/
theorem porosity_mul_solid_fraction_eq_quarter_sub_square (a b Ps : ℝ) (ha : 0 < a) (hb : 0 < b) (ePs : Ps = b / (a + b)) :
    Ps * (1 - Ps) = 1 / 4 - (Ps - 1 / 2) ^ 2 := by
  subst ePs
  ring

/-- The mean number s/a of interior pores times the mean square pore chord 2b² equals 2·s·b·Ps/(1 − Ps). -/
theorem interior_pore_variance_term_in_terms_of_porosity (a b s Ps : ℝ) (ha : 0 < a) (hb : 0 < b) (hs : 0 < s) (hne : 1 - Ps ≠ 0)
    (ePs : Ps = b / (a + b)) :
    s / a * 2 * b ^ 2 = 2 * s * b * Ps / (1 - Ps) := by
  subst ePs
  grind

end SolidAndPoreChordsAlongAn
